import Mathlib

/-!
# The fastest-growing spherical dendrite tip and the small-overpotential approximation

A dendrite tip is a metal sphere of radius rs, growing by quasi-steady diffusion of ideal dilute ions, without migration, in local interfacial equilibrium. Ds is the diffusion coefficient, gs the interface energy per area, Os the atomic volume, Ts the thermal energy kT, and Es = ze|η| (ion charge times overpotential magnitude). At distance rho from the centre, the ion density is cb−(cb−cs)·rs/rho, with far value cb and surface value cs = cb·exp(−(Es−2·gs·Os/rs)/Ts). The tip speed is Os·Ds·(cb−cs)/rs.

With drive us = Es/Ts and scaled curvature ys = 2·gs·Os/(Ts·rs), the scaled speed, in units of Ds·cb·Ts/(2·gs), is ys·(1−exp(ys−us)). For small overpotential, the surface depletion 1−exp(−s) is linearised in the net drive s = us−ys. Without linearisation, the fastest tip satisfies us = ys+ln(1+ys) and has scaled speed ys²/(1+ys). All variables in the theorems are positive.
-/

open Real

namespace TheFastestGrowingSphericalDendriteTip

/-- The radial gradient of the ion density, multiplied by rho², equals (cb − cs)·rs at every distance rho. -/
theorem radial_gradient_times_distance_squared_is_constant (rs rho cb cs : ℝ) (hrs : 0 < rs) (hrho : 0 < rho) (hcb : 0 < cb) (hcs : 0 < cs) :
    rho ^ 2 * deriv (fun rho ↦ cb - (cb - cs) * rs / rho) rho = (cb - cs) * rs := by
  have hder : HasDerivAt (fun rho ↦ cb - (cb - cs) * rs / rho) _ rho :=
    ((hasDerivAt_const _ ((cb - cs) * rs)).fun_div (hasDerivAt_id' _) (by positivity)).const_sub cb
  rw [hder.deriv]
  field_simp
  ring

/-- At the tip surface, the radial gradient of the ion density is (cb − cs)/rs. -/
theorem density_gradient_at_tip_surface (rs cb cs : ℝ) (hrs : 0 < rs) (hcb : 0 < cb) (hcs : 0 < cs) :
    deriv (fun rho ↦ cb - (cb - cs) * rs / rho) rs = (cb - cs) / rs := by
  have hder : HasDerivAt (fun rho ↦ cb - (cb - cs) * rs / rho) _ rs :=
    ((hasDerivAt_const _ ((cb - cs) * rs)).fun_div (hasDerivAt_id' _) (by positivity)).const_sub cb
  rw [hder.deriv]
  field_simp
  ring

/-- At radius 2·gs·Os/(Ts·ys), the tip speed equals Ds·cb·Ts/(2·gs) times ys·(1 − exp(ys − Es/Ts)). -/
theorem growth_law_in_scaled_curvature (ys cb gs Os Ds Es Ts : ℝ) (hys : 0 < ys) (hcb : 0 < cb) (hgs : 0 < gs) (hOs : 0 < Os)
    (hDs : 0 < Ds) (hEs : 0 < Es) (hTs : 0 < Ts) :
    Os * Ds * cb * (1 - exp ((-(Es - 2 * gs * Os / (2 * gs * Os / (Ts * ys)))) / Ts)) / (2 * gs * Os / (Ts * ys)) = Ds * cb * Ts / (2 * gs) * ys * (1 - exp (ys - Es / Ts)) := by
  field_simp
  ring

/-- The derivative of the linearised tip speed with respect to the radius is Os·Ds·cb·Es/(Ts·rs³) times the difference 4·gs·Os/Es − rs. -/
theorem radius_derivative_of_linearised_speed (rs cb gs Os Ds Es Ts : ℝ) (hrs : 0 < rs) (hcb : 0 < cb) (hgs : 0 < gs) (hOs : 0 < Os)
    (hDs : 0 < Ds) (hEs : 0 < Es) (hTs : 0 < Ts) :
    deriv (fun rs ↦ Os * Ds * cb * (Es - 2 * gs * Os / rs) / (Ts * rs)) rs = Os * Ds * cb * Es * (4 * gs * Os / Es - rs) / (Ts * rs ^ 3) := by
  have hder : HasDerivAt (fun rs ↦ Os * Ds * cb * (Es - 2 * gs * Os / rs) / (Ts * rs)) _ rs :=
    ((((hasDerivAt_const _ (2 * gs * Os)).fun_div (hasDerivAt_id' _) (by positivity)).const_sub Es).const_mul (Os * Ds * cb)).fun_div ((hasDerivAt_id' _).const_mul Ts) (by positivity)
  rw [hder.deriv]
  field_simp
  ring

/-- At radius 4·gs·Os/Es, the linearised tip speed equals Ds·cb·Es²/(8·gs·Ts), which is quadratic in the overpotential. -/
theorem linearised_speed_at_stationary_radius (cb gs Os Ds Es Ts : ℝ) (hcb : 0 < cb) (hgs : 0 < gs) (hOs : 0 < Os) (hDs : 0 < Ds)
    (hEs : 0 < Es) (hTs : 0 < Ts) :
    Os * Ds * cb * (Es - 2 * gs * Os / (4 * gs * Os / Es)) / (Ts * (4 * gs * Os / Es)) = Ds * cb * Es ^ 2 / (8 * gs * Ts) := by
  field_simp
  ring

/-- At fixed drive, the derivative of the full scaled speed with respect to the scaled curvature is 1 − (1 + ys)·exp(ys − us). -/
theorem curvature_derivative_of_full_scaled_speed (ys us : ℝ) (hys : 0 < ys) (hus : 0 < us) :
    deriv (fun ys ↦ ys * (1 - exp (ys - us))) ys = 1 - (1 + ys) * exp (ys - us) := by
  have hder : HasDerivAt (fun ys ↦ ys * (1 - exp (ys - us))) _ ys :=
    (hasDerivAt_id' _).fun_mul (((hasDerivAt_id' _).sub_const us).exp.const_sub 1)
  rw [hder.deriv]
  ring

/-- The first correction to the linearised scaled speed, −ys·(us − ys)²/2, equals −us³/16 at the linearised peak ys = us/2. -/
theorem speed_correction_at_linearised_peak (us : ℝ) (hus : 0 < us) :
    (-(us / 2)) * (us - us / 2) ^ 2 / 2 = (-us ^ 3) / 16 := by
  ring

/-- The derivative of the correction term −ys·(us − ys)²/2 with respect to the scaled curvature is us²/8 at ys = us/2. -/
theorem slope_of_speed_correction_at_linearised_peak (us : ℝ) (hus : 0 < us) :
    deriv (fun ys ↦ (-ys) * (us - ys) ^ 2 / 2) (us / 2) = us ^ 2 / 8 := by
  have hder : HasDerivAt (fun ys ↦ (-ys) * (us - ys) ^ 2 / 2) _ (us / 2) :=
    ((hasDerivAt_id' _).fun_neg.fun_mul (((hasDerivAt_id' _).const_sub us).fun_pow 2)).div_const 2
  rw [hder.deriv]
  ring

/-- For positive scaled curvature, the derivative of ln(1 + ys) − 2·ys/(2 + ys) with respect to ys is ys²/((1 + ys)·(2 + ys)²). -/
theorem derivative_of_log_minus_rational_term (ys : ℝ) (hys : 0 < ys) :
    deriv (fun ys ↦ log (1 + ys) - 2 * ys / (2 + ys)) ys = ys ^ 2 / ((1 + ys) * (2 + ys) ^ 2) := by
  have hder : HasDerivAt (fun ys ↦ log (1 + ys) - 2 * ys / (2 + ys)) _ ys :=
    (((hasDerivAt_id' _).const_add 1).log (by positivity)).fun_sub (((hasDerivAt_id' _).const_mul 2).fun_div ((hasDerivAt_id' _).const_add 2) (by positivity))
  rw [hder.deriv]
  field_simp
  ring

/-- The two rational estimates of the drive at the fastest tip, ys + 2·ys/(2 + ys) and 8·ys/(4 + ys), differ by ys³/((2 + ys)·(4 + ys)). -/
theorem difference_of_rational_drive_estimates (ys : ℝ) (hys : 0 < ys) :
    ys + 2 * ys / (2 + ys) - 8 * ys / (4 + ys) = ys ^ 3 / ((2 + ys) * (4 + ys)) := by
  field_simp
  ring

/-- The derivative of the fastest tip's scaled speed ys²/(1 + ys), divided by the derivative of its drive ys + ln(1 + ys), equals ys/(1 + ys). Both derivatives are with respect to ys, and the second is assumed nonzero. -/
theorem ratio_of_fastest_speed_and_drive_derivatives (ys : ℝ) (hys : 0 < ys) (hne : deriv (fun ys ↦ ys + log (1 + ys)) ys ≠ 0) :
    deriv (fun ys ↦ ys ^ 2 / (1 + ys)) ys / deriv (fun ys ↦ ys + log (1 + ys)) ys = ys / (1 + ys) := by
  have hder1 : HasDerivAt (fun ys ↦ ys ^ 2 / (1 + ys)) _ ys :=
    ((hasDerivAt_id' _).fun_pow 2).fun_div ((hasDerivAt_id' _).const_add 1) (by positivity)
  have hder2 : HasDerivAt (fun ys ↦ ys + log (1 + ys)) _ ys :=
    (hasDerivAt_id' _).fun_add (((hasDerivAt_id' _).const_add 1).log (by positivity))
  rw [hder1.deriv, hder2.deriv]
  field_simp
  ring

end TheFastestGrowingSphericalDendriteTip
